import Mathlib

/-!
# The one-pole response and its Godby–Needs parameters

With ħ = 1, the multipole model writes a density response function as a sum of terms 2RΩ/(z² − Ω²), each a pair of poles at the frequencies z = ±Ω. The theorems concern a single term, X(z) = 2RΩ/(z² − Ω²). Here Oa is the pole frequency Ω, and Ra is the residue R at z = Ω; both are taken real and positive. In the first theorem, z is a real positive frequency different from Ω. The Godby–Needs plasmon-pole model fixes Ω and R from two samples, one at zero frequency and one at the imaginary frequency iϖ; yy is the real positive number ϖ. For the single term these samples are X(0) = −2R/Ω and X(iϖ) = 2RΩ/(−ϖ² − Ω²), and they appear in the theorems as explicit real expressions.
-/

open Real

namespace TheOnePoleResponseAndIts

/-- The resonant and antiresonant terms of a pole pair, R[1/(z − Ω) − 1/(z + Ω)], combine to 2RΩ/(z² − Ω²), in which the frequency enters only through z². -/
theorem resonant_and_antiresonant_terms_combine (z Oa Ra : ℝ) (hz : 0 < z) (hOa : 0 < Oa) (hRa : 0 < Ra) (hne : z - Oa ≠ 0)
    (hne1 : z ^ 2 - Oa ^ 2 ≠ 0) :
    Ra * (1 / (z - Oa) - 1 / (z + Oa)) = 2 * Ra * Oa / (z ^ 2 - Oa ^ 2) := by
  field_simp
  ring

/-- For the one-pole response with X(0) ≠ X(iϖ), the Godby–Needs expression ϖ² X(iϖ)/(X(0) − X(iϖ)) equals the squared pole frequency Ω². -/
theorem godby_needs_squared_pole_frequency_from_two_samples (Oa Ra yy : ℝ) (hOa : 0 < Oa) (hRa : 0 < Ra) (hyy : 0 < yy)
    (hne : (-2) * Ra / Oa - 2 * Ra * Oa / ((-yy ^ 2) - Oa ^ 2) ≠ 0)
    (hne1 : (-yy ^ 2) - Oa ^ 2 ≠ 0) :
    yy ^ 2 * (2 * Ra * Oa / ((-yy ^ 2) - Oa ^ 2)) / ((-2) * Ra / Oa - 2 * Ra * Oa / ((-yy ^ 2) - Oa ^ 2)) = Oa ^ 2 := by
  field_simp
  ring

/-- For the one-pole response, the static value X(0) = 2RΩ/(0 − Ω²) multiplied by −Ω/2 equals the residue R. -/
theorem godby_needs_residue_from_static_response (Oa Ra : ℝ) (hOa : 0 < Oa) (hRa : 0 < Ra) (hne : 0 - Oa ^ 2 ≠ 0) :
    (-Oa) / 2 * (2 * Ra * Oa / (0 - Oa ^ 2)) = Ra := by
  field_simp
  ring

end TheOnePoleResponseAndIts
